import Mathlib

/-!
# Shrinkage and bending mass of a linear XY₂ molecule

A linear Y–X–Y molecule with equilibrium bond length r vibrates with small amplitudes. Its bond vectors point from the first Y to X and from X to the second Y. Their components perpendicular to the molecular axis are (ax, ay) and (bx, by'); the Y···Y vector has their sum. To second order, a perpendicular displacement lengthens a distance by its square divided by twice the equilibrium distance (r for a bond, 2r for Y···Y). In the shrinkage, twice the mean bond length minus the mean Y···Y distance, the equilibrium lengths and longitudinal displacements cancel.

In the second theorem, x is the mass of X and y the mass of one Y. When X is offset by ρ from the Y···Y line, the Eckart conditions give the transverse displacements 2yρ/(x + 2y) for X and −xρ/(x + 2y) for each Y.
-/

open Real

namespace ShrinkageAndBendingMassOfA

/-- The second-order transverse lengthenings of the two bonds, minus that of the Y···Y distance, equal the squared difference of the transverse bond components divided by 4r. -/
theorem transverse_shrinkage_terms_eq_squared_difference (r ax ay bx by' : ℝ) (hr : 0 < r) :
    (ax ^ 2 + ay ^ 2) / (2 * r) + (bx ^ 2 + by' ^ 2) / (2 * r) - ((ax + bx) ^ 2 + (ay + by') ^ 2) / (4 * r) = ((bx - ax) ^ 2 + (by' - ay) ^ 2) / (4 * r) := by
  ring

/-- The squared transverse displacements of the three atoms per unit offset ρ, weighted by their masses, add up to 2xy/(x + 2y), the reduced mass of the bend. -/
theorem mass_weighted_bend_displacements_eq_reduced_mass (x y : ℝ) (hx : 0 < x) (hy : 0 < y) :
    x * (2 * y / (x + 2 * y)) ^ 2 + 2 * y * (x / (x + 2 * y)) ^ 2 = 2 * x * y / (x + 2 * y) := by
  field_simp
  ring

end ShrinkageAndBendingMassOfA
